import Mathlib

/-!
# Sheaths and current in a plasma driven at two frequencies

A plasma between two equal plane electrodes carries an imposed current density with a low-frequency part (index 1) and a high-frequency part (index 2), positive from the first electrode to the second. The singly charged ions have the uniform, constant density N. The sheaths contain no electrons, have sharp edges and carry only displacement current.

q is the elementary charge, ep the vacuum permittivity and t the time. J1 and J2 are the peak current densities, w1 and w2 the angular frequencies. S is the mean width of each sheath; the widths at the first and second electrode are S − g and S + g. The oscillation g has the amplitudes s1 and s2, and S is taken as s1 + s2 where these appear. v1 and v2 are the voltage amplitudes across both sheaths in series. th is the low-frequency phase w1·t, and Jt is the current density at th for w2 = 30·w1.
-/

open Real

namespace SheathsAndCurrentInAPlasma

/-- For the stated width of the sheath at the first electrode, −q·N times its time derivative equals the imposed two-frequency current density. -/
theorem sheath_edge_motion_gives_imposed_current (q N S t J1 J2 w1 w2 : ℝ) (hq : 0 < q) (hN : 0 < N) (hS : 0 < S) (ht : 0 < t)
    (hJ1 : 0 < J1) (hJ2 : 0 < J2) (hw1 : 0 < w1) (hw2 : 0 < w2) :
    (-q) * N * deriv (fun t ↦ S - J1 / (q * N * w1) * sin (w1 * t) - J2 / (q * N * w2) * sin (w2 * t)) t = J1 * cos (w1 * t) + J2 * cos (w2 * t) := by
  have hder : HasDerivAt (fun t ↦ S - J1 / (q * N * w1) * sin (w1 * t) - J2 / (q * N * w2) * sin (w2 * t)) _ t :=
    ((((hasDerivAt_id' _).const_mul w1).sin.const_mul (J1 / (q * N * w1))).const_sub S).fun_sub (((hasDerivAt_id' _).const_mul w2).sin.const_mul (J2 / (q * N * w2)))
  rw [hder.deriv]
  field_simp
  ring

/-- The voltage across the second sheath minus that across the first is 2·q·N·S·g/ep. The terms quadratic in g cancel. -/
theorem sheath_voltage_difference_linear_in_oscillation (q N ep S g : ℝ) (hq : 0 < q) (hN : 0 < N) (hep : 0 < ep) (hS : 0 < S) (hg : 0 < g) :
    q * N / (2 * ep) * ((S + g) ^ 2 - (S - g) ^ 2) = 2 * q * N * S * g / ep := by
  ring

/-- The expression for the mean voltage of one sheath in terms of N, s1 and s2 equals an expression in the voltage amplitudes v1 and v2 alone. -/
theorem mean_sheath_voltage_from_voltage_amplitudes (q N ep s1 s2 v1 v2 : ℝ) (hq : 0 < q) (hN : 0 < N) (hep : 0 < ep) (hs1 : 0 < s1)
    (hs2 : 0 < s2) (ev1 : v1 = 2 * q * N * (s1 + s2) * s1 / ep)
    (ev2 : v2 = 2 * q * N * (s1 + s2) * s2 / ep) :
    3 * q * N / (4 * ep) * (s1 ^ 2 + s2 ^ 2 + 4 * s1 * s2 / 3) = 3 * (v1 + v2) / 8 - v1 * v2 / (4 * (v1 + v2)) := by
  subst ev2 ev1
  field_simp
  ring

/-- The current density times its derivative with respect to the phase th equals half the derivative of its square. -/
theorem current_times_derivative_eq_half_derivative_of_square (th J1 J2 Jt : ℝ) (hth : 0 < th) (hJ1 : 0 < J1) (hJ2 : 0 < J2)
    (eJt : Jt = J1 * cos th + J2 * cos (30 * th)) :
    Jt * deriv (fun th ↦ J1 * cos th + J2 * cos (30 * th)) th = deriv (fun th ↦ (J1 * cos th + J2 * cos (30 * th)) ^ 2) th / 2 := by
  subst eJt
  have hder1 : HasDerivAt (fun th ↦ J1 * cos th + J2 * cos (30 * th)) _ th :=
    ((hasDerivAt_id' _).cos.const_mul J1).fun_add (((hasDerivAt_id' _).const_mul 30).cos.const_mul J2)
  have hder2 : HasDerivAt (fun th ↦ (J1 * cos th + J2 * cos (30 * th)) ^ 2) _ th :=
    (((hasDerivAt_id' _).cos.const_mul J1).fun_add (((hasDerivAt_id' _).const_mul 30).cos.const_mul J2)).fun_pow 2
  rw [hder1.deriv, hder2.deriv]
  ring

/-- The square of the current density is the sum of the squared low-frequency and high-frequency parts and a cross term containing both frequencies. -/
theorem current_squared_expansion (th J1 J2 Jt : ℝ) (hth : 0 < th) (hJ1 : 0 < J1) (hJ2 : 0 < J2)
    (eJt : Jt = J1 * cos th + J2 * cos (30 * th)) :
    Jt ^ 2 = J1 ^ 2 * (cos th) ^ 2 + 2 * J1 * J2 * cos th * cos (30 * th) + J2 ^ 2 * (cos (30 * th)) ^ 2 := by
  subst eJt
  ring

/-- The sum of the squared peak current densities, each written as q·N times angular frequency times edge amplitude, is expressed by the voltage amplitudes, the angular frequencies and the density. At given voltage amplitudes and frequencies it is proportional to N. -/
theorem sum_of_squared_peak_currents_from_voltages (q N ep s1 s2 w1 w2 v1 v2 : ℝ) (hq : 0 < q) (hN : 0 < N) (hep : 0 < ep) (hs1 : 0 < s1)
    (hs2 : 0 < s2) (hw1 : 0 < w1) (hw2 : 0 < w2) (ev1 : v1 = 2 * q * N * (s1 + s2) * s1 / ep)
    (ev2 : v2 = 2 * q * N * (s1 + s2) * s2 / ep) :
    (q * N * w1 * s1) ^ 2 + (q * N * w2 * s2) ^ 2 = ep * q * N * (w1 ^ 2 * v1 ^ 2 + w2 ^ 2 * v2 ^ 2) / (2 * (v1 + v2)) := by
  subst ev2 ev1
  field_simp

end SheathsAndCurrentInAPlasma
